import Mathlib

/-!
# Cubic null of a multi-tanh doublet with emitter resistance

A multi-tanh doublet consists of two mirrored bipolar differential pairs, each with tail current I and emitter area ratio ar. The junctions are exponential with thermal voltage V_T, all transistors share one temperature and one saturation current density, base resistance is zero, and the equations are static. The unit emitter has series resistance r, the larger one r/ar; rho = I·r/V_T.

In one pair, the larger emitter carries I(1 + y)/2 and the smaller I(1 − y)/2. At zero input y has the value yA = (ar − 1)/(ar + 1). The ohmic drops in the loop, divided by V_T, are a constant plus s·y, with s = rho(1 + 1/ar)/2. With v the input voltage divided by V_T and q = s(1 − yA²), the third derivative of y with respect to v at v = 0 is 4(1 − yA²)·B/(2 + q)⁵, where B = 6yA² − 2 − q(1 + 3yA²).
-/

open Real

namespace CubicNullOfAMultiTanh

/-- At the zero-input current split, the ohmic term q = s(1 − yA²) equals rho(1 − yA). -/
theorem ohmic_term_at_balance (rho ar yA : ℝ) (hrho : 0 < rho) (har : 0 < ar) (eyA : yA = (ar - 1) / (ar + 1)) :
    rho * (1 + 1 / ar) / 2 * (1 - yA ^ 2) = rho * (1 - yA) := by
  subst eyA
  field_simp
  ring

/-- The bracket B of the third derivative at zero input, with q = rho(1 − yA), equals 4/(ar + 1)² times the expression ar² − 4ar + 1 − 2rho(ar² − ar + 1)/(ar + 1) in the area ratio. -/
theorem cubic_bracket_in_terms_of_area_ratio (rho ar yA : ℝ) (hrho : 0 < rho) (har : 0 < ar) (eyA : yA = (ar - 1) / (ar + 1)) :
    6 * yA ^ 2 - 2 - rho * (1 - yA) * (1 + 3 * yA ^ 2) = 4 * (ar ^ 2 - 4 * ar + 1 - 2 * rho * (ar ^ 2 - ar + 1) / (ar + 1)) / (ar + 1) ^ 2 := by
  subst eyA
  field_simp
  ring

end CubicNullOfAMultiTanh
